import Mathlib

/-!
# Algebraic steps in locating the ordering wave of an fcc alloy with three neighbour shells

A binary alloy on a rigid fcc lattice with cube edge a has effective pair energies w1, w2, w3 in the first three neighbour shells and none beyond; positive values favour unlike pairs. In mean-field theory the preferred concentration wave minimises their Fourier transform W(k). For k = (2π/a)(h₁,h₂,h₃), put x = cos(πh₁), y = cos(πh₂), z = cos(πh₃), and define ss = x+y+z, rr = xyz, u = 1+xy+yz+zx.

The following formulas are taken as given. Measured from the wave (1,½,0), the transform is

D = 4·w2·ss² + A·u + 16·w3·rr·ss,

where A = 4·w1 − 8·w2 − 8·w3 is the gap to (½,½,½). The gap to (1,0,0) is B = 4·w2 − 16·w3. For w3 ≥ 0,

D ≥ B·ss² + (A − 16·w3)·u.
-/

open Real

namespace AlgebraicStepsInLocatingTheOrdering

/-- The product (1 + x)(1 + y)(1 + z) equals u + (ss + rr). -/
theorem product_one_plus_cosines_eq_u_add_ss_add_rr (x y z : ℝ) :
    (1 + x) * (1 + y) * (1 + z) = 1 + x * y + y * z + z * x + (x + y + z + x * y * z) := by
  ring

/-- The product (1 − x)(1 − y)(1 − z) equals u − (ss + rr). -/
theorem product_one_minus_cosines_eq_u_sub_ss_sub_rr (x y z : ℝ) :
    (1 - x) * (1 - y) * (1 - z) = 1 + x * y + y * z + z * x - (x + y + z + x * y * z) := by
  ring

/-- For positive w2 and w3 and with rr held fixed, the part 4·w2·ss² + 16·w3·rr·ss of D has zero derivative with respect to ss at ss = −2·w3·rr/w2. -/
theorem ss_terms_stationary_point (rr w2 w3 : ℝ) (hw2 : 0 < w2) (hw3 : 0 < w3) :
    deriv (fun ss ↦ 4 * w2 * ss ^ 2 + 16 * w3 * rr * ss) ((-2) * w3 * rr / w2) = 0 := by
  have hder : HasDerivAt (fun ss ↦ 4 * w2 * ss ^ 2 + 16 * w3 * rr * ss) _ ((-2) * w3 * rr / w2) :=
    (((hasDerivAt_id' _).fun_pow 2).const_mul (4 * w2)).fun_add ((hasDerivAt_id' _).const_mul (16 * w3 * rr))
  rw [hder.deriv]
  grind

/-- For positive w2 and w3, the part 4·w2·ss² + 16·w3·rr·ss of D takes the value −16·w3²·rr²/w2 at ss = −2·w3·rr/w2. -/
theorem ss_terms_value_at_stationary_point (rr w2 w3 : ℝ) (hw2 : 0 < w2) (hw3 : 0 < w3) :
    4 * w2 * ((-2) * w3 * rr / w2) ^ 2 + 16 * w3 * rr * ((-2) * w3 * rr / w2) = (-16) * w3 ^ 2 * rr ^ 2 / w2 := by
  field_simp
  ring

end AlgebraicStepsInLocatingTheOrdering
